import Mathlib

/-!
# Width gain of stacked over side-by-side transistors

An n-type and a p-type transistor share a logic cell, either side by side or stacked in two tiers. A is the in-plane length available to the sheets, s the gap between the side-by-side devices, and d the width of the strip that the contact to the bottom tier takes from the top tier. Matched sheets have width (A − s)/2 side by side and A − d stacked, so the width gain is 2(A − d)/(A − s). x is an additional edge overhead, which reduces the available length to A − x.

In the theorems on shifted dimensions, t is the size of the shift. In the theorem on current, t is the sheet thickness, w the side-by-side sheet width and g the width gain. Current is taken as proportional to the gated perimeter of rectangular sheets gated on all four faces, with equal sheet numbers and the same constant in both layouts.
-/

open Real

namespace WidthGainOfStackedOverSide

/-- The derivative of the width gain with respect to the tap width d is −2/(A − s). -/
theorem deriv_width_gain_wrt_tap_width (A s d : ℝ) (hA : 0 < A) (hs : 0 < s) (hd : 0 < d) (hne : A - s ≠ 0) :
    deriv (fun d ↦ 2 * (A - d) / (A - s)) d = (-2) / (A - s) := by
  have hder : HasDerivAt (fun d ↦ 2 * (A - d) / (A - s)) _ d :=
    (((hasDerivAt_id' _).const_sub A).const_mul 2).div_const (A - s)
  rw [hder.deriv]
  ring

/-- The derivative of the width gain with respect to the gap s between the side-by-side devices is 2(A − d)/(A − s)². -/
theorem deriv_width_gain_wrt_gap (A s d : ℝ) (hA : 0 < A) (hs : 0 < s) (hd : 0 < d) (hne : A - s ≠ 0)
    (hne1 : (A - s) ^ 2 ≠ 0) :
    deriv (fun s ↦ 2 * (A - d) / (A - s)) s = 2 * (A - d) / (A - s) ^ 2 := by
  have hder : HasDerivAt (fun s ↦ 2 * (A - d) / (A - s)) _ s :=
    (hasDerivAt_const _ (2 * (A - d))).fun_div ((hasDerivAt_id' _).const_sub A) hne
  rw [hder.deriv]
  ring

/-- The derivative of the width gain with respect to the additional edge overhead x is 2(s − d)/(A − x − s)². -/
theorem deriv_width_gain_wrt_edge_overhead (A s d x : ℝ) (hA : 0 < A) (hs : 0 < s) (hd : 0 < d) (hx : 0 < x) (hne : A - x - s ≠ 0)
    (hne1 : (A - x - s) ^ 2 ≠ 0) :
    deriv (fun x ↦ 2 * (A - x - d) / (A - x - s)) x = 2 * (s - d) / (A - x - s) ^ 2 := by
  have hder : HasDerivAt (fun x ↦ 2 * (A - x - d) / (A - x - s)) _ x :=
    ((((hasDerivAt_id' _).const_sub A).sub_const d).const_mul 2).fun_div (((hasDerivAt_id' _).const_sub A).sub_const s) hne
  rw [hder.deriv]
  ring

/-- If the available length and the tap width each increase by t and the gap decreases by t, the width gain becomes 2(A − d)/(A − s + 2t). -/
theorem width_gain_for_wider_tap_and_narrower_gap (A s d t : ℝ) (hA : 0 < A) (hs : 0 < s) (hd : 0 < d) (ht : 0 < t)
    (hne : A + t - (s - t) ≠ 0) (hne1 : A - s + 2 * t ≠ 0) :
    2 * (A + t - (d + t)) / (A + t - (s - t)) = 2 * (A - d) / (A - s + 2 * t) := by
  ring

/-- If the available length and the tap width each decrease by t and the gap increases by t, the width gain becomes 2(A − d)/(A − s − 2t). -/
theorem width_gain_for_narrower_tap_and_wider_gap (A s d t : ℝ) (hA : 0 < A) (hs : 0 < s) (hd : 0 < d) (ht : 0 < t)
    (hne : A - t - (s + t) ≠ 0) (hne1 : A - s - 2 * t ≠ 0) :
    2 * (A - t - (d - t)) / (A - t - (s + t)) = 2 * (A - d) / (A - s - 2 * t) := by
  ring

/-- The width gain g exceeds the current ratio (gw + t)/(w + t) of the stacked to the side-by-side device by (g − 1)t/(w + t), a difference that is negative when g is below one. -/
theorem width_gain_sub_current_ratio (t w g : ℝ) (ht : 0 < t) (hw : 0 < w) (hg : 0 < g) :
    g - (g * w + t) / (w + t) = (g - 1) * t / (w + t) := by
  field_simp
  ring

end WidthGainOfStackedOverSide
